import Mathlib

/-!
# Free energy of a ZnS growth cycle with a changing number of SH groups

A ZnS film grows in cycles from diethylzinc and H₂S. In the first half-cycle, all N0 surface SH groups react with diethylzinc; in the second, H₂S leaves N1 SH groups. Ethane is the only gaseous product, and all ethyl groups leave by the end of the cycle. The film has n zinc atoms before the cycle and gains dN. Each ZnS unit of the film has free energy gf, and each SH group adds sa before the cycle and sb after it. Between the halves, the film with its surface has free energy n·gf + dN·ee. The fixed chemical potentials of diethylzinc, H₂S and ethane are muZ, muH and muE. GA and GB are the free energy changes of the first and second half-cycle per ZnS unit deposited.
-/

open Real

namespace FreeEnergyOfAZnsGrowth

/-- The free energies of the two half-cycles sum to that of the gas-to-film reaction plus the change in the total free energy of the SH groups per ZnS unit deposited. Each group's free energy is measured against half the chemical potential of H₂S. -/
theorem cycle_free_energy_eq_reaction_add_surface_change (n dN N0 N1 gf sa sb ee muZ muH muE GA GB : ℝ) (hn : 0 < n) (hdN : 0 < dN) (hN0 : 0 < N0)
    (hN1 : 0 < N1) (hgf : 0 < gf) (hsa : 0 < sa) (hsb : 0 < sb) (hee : 0 < ee)
    (hmuZ : 0 < muZ) (hmuH : 0 < muH) (hmuE : 0 < muE)
    (eGA : GA = (n * gf + dN * ee + N0 * muE - (n * gf + N0 * sa) - dN * muZ) / dN)
    (eGB : GB = ((n + dN) * gf + N1 * sb + (2 * dN - N0) * muE - (n * gf + dN * ee) - (dN + (N1 - N0) / 2) * muH) / dN) :
    GA + GB = gf + 2 * muE - muZ - muH + (N1 * (sb - muH / 2) - N0 * (sa - muH / 2)) / dN := by
  subst eGB eGA
  field_simp
  ring

/-- If an SH group adds the same free energy sa before and after the cycle, the half-cycles sum to the free energy of the gas-to-film reaction plus the number of groups gained per ZnS unit deposited times sa − muH/2. -/
theorem cycle_free_energy_of_equal_group_free_energy (n dN N0 N1 gf sa ee muZ muH muE : ℝ) (hn : 0 < n) (hdN : 0 < dN) (hN0 : 0 < N0)
    (hN1 : 0 < N1) (hgf : 0 < gf) (hsa : 0 < sa) (hee : 0 < ee) (hmuZ : 0 < muZ)
    (hmuH : 0 < muH) (hmuE : 0 < muE) :
    (n * gf + dN * ee + N0 * muE - (n * gf + N0 * sa) - dN * muZ) / dN + ((n + dN) * gf + N1 * sa + (2 * dN - N0) * muE - (n * gf + dN * ee) - (dN + (N1 - N0) / 2) * muH) / dN = gf + 2 * muE - muZ - muH + (N1 - N0) / dN * (sa - muH / 2) := by
  field_simp
  ring

/-- The derivative of the first half-cycle's free energy with respect to sa, with the other quantities fixed, is minus the number of SH groups consumed per ZnS unit deposited. -/
theorem deriv_first_half_free_energy_wrt_initial_group_free_energy (n dN N0 gf sa ee muZ muE : ℝ) (hn : 0 < n) (hdN : 0 < dN) (hN0 : 0 < N0) (hgf : 0 < gf)
    (hsa : 0 < sa) (hee : 0 < ee) (hmuZ : 0 < muZ) (hmuE : 0 < muE) :
    deriv (fun sa ↦ (n * gf + dN * ee + N0 * muE - (n * gf + N0 * sa) - dN * muZ) / dN) sa = (-N0) / dN := by
  have hder : HasDerivAt (fun sa ↦ (n * gf + dN * ee + N0 * muE - (n * gf + N0 * sa) - dN * muZ) / dN) _ sa :=
    (((((hasDerivAt_id' _).const_mul N0).const_add (n * gf)).const_sub (n * gf + dN * ee + N0 * muE)).sub_const (dN * muZ)).div_const dN
  rw [hder.deriv]
  ring

/-- The derivative of the second half-cycle's free energy with respect to sb, with the other quantities fixed, is the number of SH groups present after the cycle per ZnS unit deposited. -/
theorem deriv_second_half_free_energy_wrt_final_group_free_energy (n dN N0 N1 gf sb ee muH muE : ℝ) (hn : 0 < n) (hdN : 0 < dN) (hN0 : 0 < N0)
    (hN1 : 0 < N1) (hgf : 0 < gf) (hsb : 0 < sb) (hee : 0 < ee) (hmuH : 0 < muH)
    (hmuE : 0 < muE) :
    deriv (fun sb ↦ ((n + dN) * gf + N1 * sb + (2 * dN - N0) * muE - (n * gf + dN * ee) - (dN + (N1 - N0) / 2) * muH) / dN) sb = N1 / dN := by
  have hder : HasDerivAt (fun sb ↦ ((n + dN) * gf + N1 * sb + (2 * dN - N0) * muE - (n * gf + dN * ee) - (dN + (N1 - N0) / 2) * muH) / dN) _ sb :=
    ((((((hasDerivAt_id' _).const_mul N1).const_add ((n + dN) * gf)).add_const ((2 * dN - N0) * muE)).sub_const (n * gf + dN * ee)).sub_const ((dN + (N1 - N0) / 2) * muH)).div_const dN
  rw [hder.deriv]
  ring

end FreeEnergyOfAZnsGrowth
